import Mathlib

/-!
# Line and space widths after four spacer generations

In a one-dimensional cross-section, mandrels of width w0 repeat with pitch Q. Each of four generations puts a spacer on both sidewalls of every line and removes the old lines. The spacer thicknesses of generations 1 to 4 are w1, w2, w3, w4, so these symbols denote line widths, not spaces. All six lengths are positive. Sidewalls are vertical, films are uniform, removal changes no spacer, and spaces stay open.

One period then holds 16 lines of width w4. The removed lines of generations 0 (the mandrel), 1, 2, 3 leave 1, 2, 4, 8 spaces, and one outer space lies between mandrel sites. Each later film narrows an existing space by twice its thickness. A spacer's centre lies half the sum of its own and its parent line's widths from the parent's centre.
-/

open Real

namespace LineAndSpaceWidthsAfterFour

/-- After four generations, 16 lines of width w4, one core space w0 − 2(w2 + w3 + w4), two spaces w1 − 2(w3 + w4), four spaces w2 − 2·w4, eight spaces w3 and one outer space Q − w0 − 2(w1 + w2 + w3 + w4) add up to the pitch Q. -/
theorem final_lines_and_spaces_sum_to_pitch (w0 w1 w2 w3 w4 Q : ℝ) (hw0 : 0 < w0) (hw1 : 0 < w1) (hw2 : 0 < w2) (hw3 : 0 < w3)
    (hw4 : 0 < w4) (hQ : 0 < Q) :
    16 * w4 + (w0 - 2 * (w2 + w3 + w4)) + 2 * (w1 - 2 * (w3 + w4)) + 4 * (w2 - 2 * w4) + 8 * w3 + (Q - w0 - 2 * (w1 + w2 + w3 + w4)) = Q := by
  ring

/-- For the two final lines on either side of the site of a removed first-generation spacer, the centre distance (w1 + w2) − (w2 + w3) − (w3 + w4) minus the line width w4 equals the space width w1 − 2(w3 + w4). -/
theorem gap_at_first_generation_spacer_from_centre_distance (w1 w2 w3 w4 : ℝ) (hw1 : 0 < w1) (hw2 : 0 < w2) (hw3 : 0 < w3) (hw4 : 0 < w4) :
    w1 + w2 - (w2 + w3) - (w3 + w4) - w4 = w1 - 2 * (w3 + w4) := by
  ring

end LineAndSpaceWidthsAfterFour
